import Mathlib

/-!
# Spin–orbit doublet from an averaged relativistic effective core potential

A valence electron with orbital angular momentum l moves outside a closed-shell core (atomic units). At a given radius, a relativistic effective core potential has values Up, Um for j = l+½, l−½. For these j, cp, cm are the eigenvalues of l·s and gp, gm the degeneracy fractions. The potential is written Ū+W(l·s), with average Ū = gp·Up+gm·Um and W = 2(Up−Um)/(2l+1).

A weak W shifts the channel's lowest, isolated level by A1·c−A2·c²+A3·c³ through third order, where c is cp or cm. Thus A1 is the unperturbed expectation value ⟨W⟩, A2 minus the second-order coefficient, and A3 the third-order coefficient.

In the model Ū = b/r², W = g/r² with net core charge q, the unperturbed reduced radial function is proportional to r^v·exp(−qr/v), where v = ½+√((l+½)²+2b). Ws and Ss are this model's closed forms for A1 and A2, taken as given.
-/

open Real

namespace SpinOrbitDoubletFromAnAveraged

/-- For j = l+½, the expression ½[j(j+1) − l(l+1) − ¾] for the eigenvalue of l·s equals cp = l/2. -/
theorem spin_orbit_eigenvalue_j_plus (l cp : ℝ) (hl : 0 < l) (ecp : cp = l / 2) :
    ((l + 1 / 2) * (l + 3 / 2) - l * (l + 1) - 3 / 4) / 2 = cp := by
  subst ecp
  ring

/-- For j = l−½, the expression ½[j(j+1) − l(l+1) − ¾] for the eigenvalue of l·s equals cm = −(l+1)/2. -/
theorem spin_orbit_eigenvalue_j_minus (l cm : ℝ) (hl : 0 < l) (ecm : cm = (-(l + 1)) / 2) :
    ((l - 1 / 2) * (l + 1 / 2) - l * (l + 1) - 3 / 4) / 2 = cm := by
  subst ecm
  ring

/-- For positive Up and Um, the averaged potential plus cp times W equals Up, the potential for j = l+½. -/
theorem average_plus_spin_orbit_recovers_potential_j_plus (l Up Um cp gm gp : ℝ) (hl : 0 < l) (hUp : 0 < Up) (hUm : 0 < Um) (ecp : cp = l / 2)
    (egm : gm = l / (2 * l + 1)) (egp : gp = (l + 1) / (2 * l + 1)) :
    gp * Up + gm * Um + cp * 2 * (Up - Um) / (2 * l + 1) = Up := by
  subst egp egm ecp
  field_simp
  ring

/-- For positive Up and Um, the averaged potential plus cm times W equals Um, the potential for j = l−½. -/
theorem average_plus_spin_orbit_recovers_potential_j_minus (l Up Um cm gm gp : ℝ) (hl : 0 < l) (hUp : 0 < Up) (hUm : 0 < Um)
    (ecm : cm = (-(l + 1)) / 2) (egm : gm = l / (2 * l + 1))
    (egp : gp = (l + 1) / (2 * l + 1)) :
    gp * Up + gm * Um + cm * 2 * (Up - Um) / (2 * l + 1) = Um := by
  subst egp egm ecm
  field_simp
  ring

/-- For positive A1, A2 and A3, the shift through third order of the j = l+½ level minus that of the j = l−½ level is (2l+1)(A1/2 + A2/4 + (l²+l+1)A3/8). -/
theorem doublet_splitting_through_third_order (l A1 A2 A3 cm cp : ℝ) (hl : 0 < l) (hA1 : 0 < A1) (hA2 : 0 < A2) (hA3 : 0 < A3)
    (ecm : cm = (-(l + 1)) / 2) (ecp : cp = l / 2) :
    A1 * cp - A2 * cp ^ 2 + A3 * cp ^ 3 - (A1 * cm - A2 * cm ^ 2 + A3 * cm ^ 3) = (2 * l + 1) * (A1 / 2 + A2 / 4 + (l ^ 2 + l + 1) * A3 / 8) := by
  subst ecp ecm
  ring

/-- For positive A1, A2 and A3, the degeneracy-weighted mean of the two level shifts through third order is −l(l+1)(A2/4 + A3/8). The first-order term A1 cancels. -/
theorem weighted_mean_shift_through_third_order (l A1 A2 A3 cm cp gm gp : ℝ) (hl : 0 < l) (hA1 : 0 < A1) (hA2 : 0 < A2) (hA3 : 0 < A3)
    (ecm : cm = (-(l + 1)) / 2) (ecp : cp = l / 2) (egm : gm = l / (2 * l + 1))
    (egp : gp = (l + 1) / (2 * l + 1)) :
    gp * (A1 * cp - A2 * cp ^ 2 + A3 * cp ^ 3) + gm * (A1 * cm - A2 * cm ^ 2 + A3 * cm ^ 3) = (-l) * (l + 1) * (A2 / 4 + A3 / 8) := by
  subst egp egm ecp ecm
  field_simp
  ring

/-- For positive q, g and v with v ≠ ½, and with Ws = 2q²g/(v³(2v−1)), the product (2g/(2v−1))·Ws·(3/(2v) + 1/(2v−1)) equals Ss = 2q²g²(8v−3)/(v⁴(2v−1)³), the inverse-square model's closed form for minus the second-order coefficient. -/
theorem inverse_square_model_second_order_closed_form (q g v Ss Ws : ℝ) (hq : 0 < q) (hg : 0 < g) (hv : 0 < v)
    (hne : v ^ 4 * (2 * v - 1) ^ 3 ≠ 0) (hne1 : v ^ 3 * (2 * v - 1) ≠ 0)
    (hne2 : 2 * v - 1 ≠ 0)
    (eSs : Ss = 2 * q ^ 2 * g ^ 2 * (8 * v - 3) / (v ^ 4 * (2 * v - 1) ^ 3))
    (eWs : Ws = 2 * q ^ 2 * g / (v ^ 3 * (2 * v - 1))) :
    2 * g / (2 * v - 1) * Ws * (3 / (2 * v) + 1 / (2 * v - 1)) = Ss := by
  subst eWs eSs
  field_simp
  ring

end SpinOrbitDoubletFromAnAveraged
